import Mathlib

/-!
# Level shifts of a two-orbital bond under a change of electronegativity

A Ge–Ge bond is modelled by two equivalent sp³ hybrids with energy ax, overlap sx and off-diagonal Hamiltonian element β. The coupling is gx = ax·sx − β. The unperturbed bonding level is ax − gx/(1 + sx), and the antibonding level is ax + gx/(1 − sx). A change of electronegativity shifts the two hybrid energies by mx + ux and mx − ux, leaving sx and β fixed. The perturbed lower and upper levels are taken as premises: Elo = ax + (gx·sx + mx − Rx)/(1 − sx²) and Eup = ax + (gx·sx + mx + Rx)/(1 − sx²), where Rx = √((gx + mx·sx)² + (1 − sx²)·ux²). The theorems assume that gx, ux, mx and sx are positive and that sx² ≠ 1, as when one Ge atom is replaced by Ga, raising its hybrid energy.
-/

open Real

namespace LevelShiftsOfATwoOrbital

/-- The perturbed lower level Elo minus the unperturbed bonding level equals (mx + gx − Rx)/(1 − sx²). -/
theorem bonding_level_shift (gx ux mx ax sx Rx Elo : ℝ) (hgx : 0 < gx) (hux : 0 < ux) (hmx : 0 < mx) (hsx : 0 < sx)
    (hne : 1 - sx ^ 2 ≠ 0) (eRx : Rx = √((gx + mx * sx) ^ 2 + (1 - sx ^ 2) * ux ^ 2))
    (eElo : Elo = ax + (gx * sx + mx - Rx) / (1 - sx ^ 2)) :
    Elo - (ax - gx / (1 + sx)) = (mx + gx - Rx) / (1 - sx ^ 2) := by
  subst eElo eRx
  field_simp
  ring

/-- The perturbed upper level Eup minus the unperturbed antibonding level equals (mx − gx + Rx)/(1 − sx²). -/
theorem antibonding_level_shift (gx ux mx ax sx Rx Eup : ℝ) (hgx : 0 < gx) (hux : 0 < ux) (hmx : 0 < mx) (hsx : 0 < sx)
    (hne : 1 - sx ^ 2 ≠ 0) (hne1 : 1 - sx ≠ 0)
    (eRx : Rx = √((gx + mx * sx) ^ 2 + (1 - sx ^ 2) * ux ^ 2))
    (eEup : Eup = ax + (gx * sx + mx + Rx) / (1 - sx ^ 2)) :
    Eup - (ax + gx / (1 - sx)) = (mx - gx + Rx) / (1 - sx ^ 2) := by
  subst eEup eRx
  field_simp
  ring

end LevelShiftsOfATwoOrbital
